import Mathlib

/-!
# Metal ion population and escape fraction in pulsed sputtering

During a sputtering pulse of length T, metal ions are created at a constant rate G; none are created between pulses. They leave the ionisation region at the rate N/ts, where N is their number and ts their mean residence time. The time since the pulse began is t. Ions leaving during the pulse return to the target with a fixed probability; ions leaving in the afterglow escape, as do all neutral atoms. For periodic pulses, x = T/ts, y is the off time divided by ts, and populations are measured in units of G·ts. For two runs, p1 and p2 are the probabilities that a sputtered atom is ionised, and r1 and r2 are the effective return probabilities (the fractions of all created ions that return). The escaping fractions of the sputtered metal are therefore 1 − p1·r1 and 1 − p2·r2.
-/

open Real

namespace MetalIonPopulationAndEscapeFraction

/-- The ion population during the pulse, N(t) = G·ts·(1 − exp(−t/ts)), satisfies the rate equation dN/dt = G − N/ts for t > 0. -/
theorem ion_population_satisfies_rate_equation (t ts G : ℝ) (ht : 0 < t) (hts : 0 < ts) (hG : 0 < G) :
    deriv (fun t ↦ G * ts * (1 - exp ((-t) / ts))) t = G - G * ts * (1 - exp ((-t) / ts)) / ts := by
  have hder : HasDerivAt (fun t ↦ G * ts * (1 - exp ((-t) / ts))) _ t :=
    (((hasDerivAt_id' _).fun_neg.div_const ts).exp.const_sub 1).const_mul (G * ts)
  rw [hder.deriv]
  field_simp
  ring

/-- The end-of-pulse population M = (1 − exp(−x))/(1 − exp(−x − y)), in units of G·ts, satisfies the periodic balance M = M·exp(−x − y) + 1 − exp(−x). -/
theorem end_of_pulse_population_satisfies_periodic_balance (x y : ℝ) (hx : 0 < x) (hy : 0 < y) (hne : 1 - exp ((-x) - y) ≠ 0) :
    (1 - exp (-x)) / (1 - exp ((-x) - y)) = (1 - exp (-x)) / (1 - exp ((-x) - y)) * exp ((-x) - y) + 1 - exp (-x) := by
  field_simp
  ring

/-- The change in escape fraction from run 1 to run 2 equals p1·(r1 − r2), the gain from the change in return probability at fixed ionisation probability, minus (p2 − p1)·r2, the loss from the change in ionisation probability. -/
theorem escape_fraction_change_splits_into_return_and_ionisation_terms (p1 p2 r1 r2 : ℝ) (hp1 : 0 < p1) (hp2 : 0 < p2) (hr1 : 0 < r1) (hr2 : 0 < r2) :
    1 - p2 * r2 - (1 - p1 * r1) = p1 * (r1 - r2) - (p2 - p1) * r2 := by
  ring

end MetalIonPopulationAndEscapeFraction
